import Mathlib

/-!
# Biaxial Hooke's law and the bow of a thermally curved laminate

A flat plate of bonded, isotropic, linearly elastic layers undergoes a uniform temperature change without external load; strains and rotations are small. In a layer, Em is Young's modulus, nu the Poisson ratio, Ym = Em/(1 − nu) the biaxial modulus and et the free thermal strain αΔT. The Poisson ratio is written nu = 2p/5 with a parameter p > 0, so it is positive here. The normal stresses are sxx and syy in the plane and szz across it. Hooke's law gives εxx = ((1 + nu)·sxx − nu·(sxx + syy + szz))/Em + et, and likewise εyy.

For a disc of radius Rd and thickness hd with curvature k (positive for a dome), the upward displacement at radius r, relative to the centre, is w = −k·r²/2. The centre-to-rim bow is δ = k·Rd²/2, and k·hd is the in-plane strain difference across the stack.
-/

open Real

namespace BiaxialHookeSLawAndThe

/-- For equal in-plane stresses syy = sxx and szz = 0, Hooke's law gives the in-plane strain sxx/Ym + et, where Ym = Em/(1 − nu) is the biaxial modulus. -/
theorem equibiaxial_strain_eq_stress_div_biaxial_modulus_add_thermal_strain (et Em p sxx nu Ym : ℝ) (hEm : 0 < Em) (hp : 0 < p) (hne : 1 - nu ≠ 0) (hne1 : Ym ≠ 0)
    (enu : nu = 2 * p / 5) (eYm : Ym = Em / (1 - nu)) :
    ((1 + 2 * p / 5) * sxx - 2 * p / 5 * (sxx + sxx + 0)) / Em + et = sxx / Ym + et := by
  subst eYm enu
  field_simp
  ring

/-- In Hooke's law, the derivative of the strain εxx with respect to the stress syy, with sxx, szz and et fixed, is −nu/Em. -/
theorem deriv_strain_xx_wrt_stress_yy (et Em p sxx syy szz nu : ℝ) (hEm : 0 < Em) (hp : 0 < p) (enu : nu = 2 * p / 5) :
    deriv (fun syy ↦ ((1 + 2 * p / 5) * sxx - 2 * p / 5 * (sxx + syy + szz)) / Em + et) syy = (-nu) / Em := by
  subst enu
  have hder : HasDerivAt (fun syy ↦ ((1 + 2 * p / 5) * sxx - 2 * p / 5 * (sxx + syy + szz)) / Em + et) _ syy :=
    ((((((hasDerivAt_id' _).const_add sxx).add_const szz).const_mul (2 * p / 5)).const_sub ((1 + 2 * p / 5) * sxx)).div_const Em).add_const et
  rw [hder.deriv]
  ring

/-- In Hooke's law, the derivative of the strain εyy with respect to the stress sxx, with syy, szz and et fixed, is −nu/Em. -/
theorem deriv_strain_yy_wrt_stress_xx (et Em p sxx syy szz nu : ℝ) (hEm : 0 < Em) (hp : 0 < p) (enu : nu = 2 * p / 5) :
    deriv (fun sxx ↦ ((1 + 2 * p / 5) * syy - 2 * p / 5 * (sxx + syy + szz)) / Em + et) sxx = (-nu) / Em := by
  subst enu
  have hder : HasDerivAt (fun sxx ↦ ((1 + 2 * p / 5) * syy - 2 * p / 5 * (sxx + syy + szz)) / Em + et) _ sxx :=
    ((((((hasDerivAt_id' _).add_const syy).add_const szz).const_mul (2 * p / 5)).const_sub ((1 + 2 * p / 5) * syy)).div_const Em).add_const et
  rw [hder.deriv]
  ring

/-- For w = −k·r²/2, the term ½(dw/dr)² at the rim r = Rd equals the ratio of bow to thickness, δ/hd, times the strain difference k·hd across the stack. -/
theorem half_squared_rim_slope_eq_bow_over_thickness_mul_strain_difference (k Rd hd : ℝ) (hRd : 0 < Rd) (hhd : 0 < hd) :
    (deriv (fun r ↦ (-k) * r ^ 2 / 2) Rd) ^ 2 / 2 = k * Rd ^ 2 / 2 / hd * (k * hd) := by
  have hder : HasDerivAt (fun r ↦ (-k) * r ^ 2 / 2) _ Rd :=
    (((hasDerivAt_id' _).fun_pow 2).const_mul (-k)).div_const 2
  rw [hder.deriv]
  field_simp
  ring

end BiaxialHookeSLawAndThe
